import Mathlib

/-!
# Charging of a wafer on an insulating ceramic by plasma ions

Plasma ions charge a wafer separated from an electrode by a leak-free ceramic. They enter the sheath at rest and cross it without collisions. The sheath is steady and electron-free, with zero field at the plasma edge; no electrons reach the wafer.

j1 and J1 both denote the ion current density, m1 the ion mass, q1 the ion charge, ep1 the vacuum permittivity, U1 the sheath voltage, Es the field magnitude at the wafer, ss the sheath thickness. Per area, C1 is the electrode–wafer capacitance and Cs1 the sheath's differential capacitance, held constant. V1 and Vs1 are the electrode and wafer potentials at time zero; t1 is the time.

Inside a uniform ohmic wafer, Fsol is the field at t1, f0 its initial value, T1 resistivity times the wafer's permittivity, and g1 resistivity times the constant total current density (conduction plus displacement).
-/

open Real

namespace ChargingOfAWaferOnAn

/-- The vacuum permittivity times the derivative of the surface field with respect to the sheath voltage, at fixed ion current density, equals the permittivity divided by three times the sheath thickness. -/
theorem sheath_capacitance_eq_permittivity_div_three_thickness (j1 m1 q1 ep1 U1 Es ss : ℝ) (hj1 : 0 < j1) (hm1 : 0 < m1) (hq1 : 0 < q1) (hep1 : 0 < ep1)
    (hU1 : 0 < U1) (eEs : Es = √(2 * j1 * √(2 * m1 * U1 / q1) / ep1))
    (ess : ss = 4 * U1 / (3 * Es)) :
    ep1 * deriv (fun U1 ↦ √(2 * j1 * √(2 * m1 * U1 / q1) / ep1)) U1 = ep1 / (3 * ss) := by
  subst ess eEs
  have hder : HasDerivAt (fun U1 ↦ √(2 * j1 * √(2 * m1 * U1 / q1) / ep1)) _ U1 :=
    ((((((hasDerivAt_id' _).const_mul (2 * m1)).div_const q1).sqrt (by positivity)).const_mul (2 * j1)).div_const ep1).sqrt (by positivity)
  rw [hder.deriv]
  grind

/-- If the wafer potential is constant and the electrode potential falls at the rate J1/C1, the charge per area on the wafer's back face grows at a rate equal to the ion current density. -/
theorem back_charge_rate_eq_ion_current_on_ramp (C1 V1 Vs1 t1 J1 : ℝ) (hC1 : 0 < C1) (hV1 : 0 < V1) (hVs1 : 0 < Vs1) (ht1 : 0 < t1)
    (hJ1 : 0 < J1) :
    deriv (fun t1 ↦ C1 * (Vs1 - (V1 - J1 * t1 / C1))) t1 = J1 := by
  have hder : HasDerivAt (fun t1 ↦ C1 * (Vs1 - (V1 - J1 * t1 / C1))) _ t1 :=
    (((((hasDerivAt_id' _).const_mul J1).div_const C1).const_sub V1).const_sub Vs1).const_mul C1
  rw [hder.deriv]
  field_simp

/-- If the electrode potential is constant and the wafer potential rises at the rate J1/(C1 + Cs1), the charges per area on the wafer's two faces together grow at a rate equal to the ion current density. -/
theorem total_charge_rate_eq_ion_current_at_constant_electrode_potential (C1 Cs1 V1 Vs1 t1 J1 : ℝ) (hC1 : 0 < C1) (hCs1 : 0 < Cs1) (hV1 : 0 < V1) (hVs1 : 0 < Vs1)
    (ht1 : 0 < t1) (hJ1 : 0 < J1) :
    deriv (fun t1 ↦ C1 * (Vs1 + J1 * t1 / (C1 + Cs1) - V1) + Cs1 * (Vs1 + J1 * t1 / (C1 + Cs1))) t1 = J1 := by
  have hder : HasDerivAt (fun t1 ↦ C1 * (Vs1 + J1 * t1 / (C1 + Cs1) - V1) + Cs1 * (Vs1 + J1 * t1 / (C1 + Cs1))) _ t1 :=
    ((((((hasDerivAt_id' _).const_mul J1).div_const (C1 + Cs1)).const_add Vs1).sub_const V1).const_mul C1).fun_add (((((hasDerivAt_id' _).const_mul J1).div_const (C1 + Cs1)).const_add Vs1).const_mul Cs1)
  rw [hder.deriv]
  field_simp

/-- The wafer field that starts at f0 and approaches g1 exponentially with time constant T1 satisfies the relaxation equation: the field plus T1 times its time derivative equals g1. -/
theorem exponential_field_satisfies_relaxation_equation (t1 f0 g1 T1 Fsol : ℝ) (ht1 : 0 < t1) (hf0 : 0 < f0) (hg1 : 0 < g1) (hT1 : 0 < T1)
    (eFsol : Fsol = g1 + (f0 - g1) * exp ((-t1) / T1)) :
    Fsol + T1 * deriv (fun t1 ↦ g1 + (f0 - g1) * exp ((-t1) / T1)) t1 = g1 := by
  subst eFsol
  have hder : HasDerivAt (fun t1 ↦ g1 + (f0 - g1) * exp ((-t1) / T1)) _ t1 :=
    (((hasDerivAt_id' _).fun_neg.div_const T1).exp.const_mul (f0 - g1)).const_add g1
  rw [hder.deriv]
  field_simp
  ring

end ChargingOfAWaferOnAn
